import Mathlib

/-!
# Phonon emission by two-level systems in an amorphous superconductor

In an amorphous metal far below its superconducting transition, phonons carry the heat and are scattered by two-level systems. Electronic quasiparticles are neglected. One phonon branch has the sound speed v and a linear dispersion, so that V·(En/(hq·v))³/(6π²) modes in the volume V have a phonon energy below En. Here hq is the reduced Planck constant ℏ. A two-level system with the splitting En and the tunnelling energy D0 emits phonons of energy En at the golden-rule rate. Its coupling energy g is half the derivative of its asymmetry energy with respect to strain, with g² averaged over orientations, and r is the mass density. For the thermal conductivity, x = ℏω/(k_B·T) is the phonon energy in thermal units, with the angular frequency ω and the temperature T.
-/

open Real

namespace PhononEmissionByTwoLevelSystems

/-- The derivative of the number of modes below the phonon energy En with respect to En is V·En²/(2π²ℏ³v³). This is the number of modes per energy in one branch. -/
theorem phonon_modes_per_energy (En V v hq : ℝ) (hEn : 0 < En) (hV : 0 < V) (hv : 0 < v) (hhq : 0 < hq) :
    deriv (fun En ↦ V * (En / (hq * v)) ^ 3 / (6 * π ^ 2)) En = V * En ^ 2 / (2 * π ^ 2 * hq ^ 3 * v ^ 3) := by
  have hder : HasDerivAt (fun En ↦ V * (En / (hq * v)) ^ 3 / (6 * π ^ 2)) _ En :=
    ((((hasDerivAt_id' _).div_const (hq * v)).fun_pow 3).const_mul V).div_const (6 * π ^ 2)
  rw [hder.deriv]
  ring

/-- The golden-rule expression for the spontaneous emission rate of a two-level system into one phonon branch, with the mode density written as a derivative, equals g²·D0²·En/(2π·r·ℏ⁴·v⁵). -/
theorem spontaneous_emission_rate_into_one_branch (En D0 g r V v hq : ℝ) (hEn : 0 < En) (hD0 : 0 < D0) (hg : 0 < g) (hr : 0 < r)
    (hV : 0 < V) (hv : 0 < v) (hhq : 0 < hq) :
    2 * π / hq * g ^ 2 * (D0 / En) ^ 2 * En / (2 * r * V * v ^ 2) * deriv (fun En ↦ V * (En / (hq * v)) ^ 3 / (6 * π ^ 2)) En = g ^ 2 * D0 ^ 2 * En / (2 * π * r * hq ^ 4 * v ^ 5) := by
  have hder : HasDerivAt (fun En ↦ V * (En / (hq * v)) ^ 3 / (6 * π ^ 2)) _ En :=
    ((((hasDerivAt_id' _).div_const (hq * v)).fun_pow 3).const_mul V).div_const (6 * π ^ 2)
  rw [hder.deriv]
  grind

/-- The factor 1/(4 sinh²(x/2)), which is the heat capacity of a phonon mode divided by k_B·x², has the derivative −cosh(x/2)/(4 sinh³(x/2)) with respect to x. -/
theorem deriv_mode_heat_capacity_factor (x : ℝ) (hx : 0 < x) :
    deriv (fun x ↦ 1 / (4 * (sinh (x / 2)) ^ 2)) x = (-cosh (x / 2)) / (4 * (sinh (x / 2)) ^ 3) := by
  have hder : HasDerivAt (fun x ↦ 1 / (4 * (sinh (x / 2)) ^ 2)) _ x :=
    (hasDerivAt_const _ 1).fun_div ((((hasDerivAt_id' _).div_const 2).sinh.fun_pow 2).const_mul 4) (by positivity)
  rw [hder.deriv]
  field_simp
  ring

end PhononEmissionByTwoLevelSystems
